import Mathlib

/-!
# Arctangent absorption edge with a Lorentzian width

A weak field lifts a core electron into empty band states, which the core hole leaves unchanged. Each final state decays exponentially and has the full width at half maximum G in energy. V is the magnitude of its coupling to the field, hb the reduced Planck constant, and d the photon energy minus the energy of the final state above the ground state. The steady-state population is V²/(d² + G²/4).

The empty states, weighted with their coupling, have a flat spectrum above the Fermi level and none below. At constant width G the absorption is then 1/2 + arctan(2x/G)/π, as a fraction of the full step, where x is the photon energy minus the threshold energy. In the last theorem this energy difference is called t and is positive, and the width depends on the photon energy as G + a·t², with a positive coefficient a; G replaced by this width gives the absorption in the same unit.
-/

open Real

namespace ArctangentAbsorptionEdgeWithALorentzian

/-- The rate G/hb · V²/(d² + G²/4) at which decay removes the steady-state population equals 2π/hb · V² times the Lorentzian (G/2)/(π(d² + G²/4)). -/
theorem decay_rate_eq_lorentzian_absorption_rate (G V hb d : ℝ) (hG : 0 < G) (hV : 0 < V) (hhb : 0 < hb)
    (hne : hb * (d ^ 2 + G ^ 2 / 4) ≠ 0) (hne1 : π * (d ^ 2 + G ^ 2 / 4) ≠ 0) :
    G * V ^ 2 / (hb * (d ^ 2 + G ^ 2 / 4)) = 2 * π / hb * V ^ 2 * (G / 2) / (π * (d ^ 2 + G ^ 2 / 4)) := by
  field_simp

/-- At constant width G, the derivative of the arctangent edge with respect to the photon energy is a Lorentzian of full width G at half maximum, centred at the threshold. -/
theorem deriv_arctan_edge_eq_lorentzian (G x : ℝ) (hG : 0 < G) (hne : π * (x ^ 2 + G ^ 2 / 4) ≠ 0) :
    deriv (fun x ↦ 1 / 2 + arctan (2 * x / G) / π) x = G / 2 / (π * (x ^ 2 + G ^ 2 / 4)) := by
  have hder : HasDerivAt (fun x ↦ 1 / 2 + arctan (2 * x / G) / π) _ x :=
    ((((hasDerivAt_id' _).const_mul 2).div_const G).arctan.div_const π).const_add (1 / 2)
  rw [hder.deriv]
  field_simp
  ring

/-- At constant width G, the slope of the arctangent edge at the threshold is 2/(πG). -/
theorem arctan_edge_slope_at_threshold (G : ℝ) (hG : 0 < G) :
    deriv (fun x ↦ 1 / 2 + arctan (2 * x / G) / π) 0 = 2 / (π * G) := by
  have hder : HasDerivAt (fun x ↦ 1 / 2 + arctan (2 * x / G) / π) _ 0 :=
    ((((hasDerivAt_id' _).const_mul 2).div_const G).arctan.div_const π).const_add (1 / 2)
  rw [hder.deriv]
  ring

/-- For the width G + a·t², the slope of the edge at an energy t above the threshold is (2/π)(G − a·t²)/((G + a·t²)² + 4t²). -/
theorem deriv_edge_with_quadratic_width (G t a : ℝ) (hG : 0 < G) (ht : 0 < t) (ha : 0 < a) :
    deriv (fun t ↦ 1 / 2 + arctan (2 * t / (G + a * t ^ 2)) / π) t = 2 / π * (G - a * t ^ 2) / ((G + a * t ^ 2) ^ 2 + 4 * t ^ 2) := by
  have hder : HasDerivAt (fun t ↦ 1 / 2 + arctan (2 * t / (G + a * t ^ 2)) / π) _ t :=
    ((((hasDerivAt_id' _).const_mul 2).fun_div ((((hasDerivAt_id' _).fun_pow 2).const_mul a).const_add G) (by positivity)).arctan.div_const π).const_add (1 / 2)
  rw [hder.deriv]
  field_simp
  ring

end ArctangentAbsorptionEdgeWithALorentzian
